import Mathlib

/-!
# Small-signal diffusion capacitance and a faulty delay estimate for an emitter-coupled gate

An emitter-coupled gate has tail current J, voltage swing Vs, load capacitance Cs, base resistance rs and forward transit time ts; Us = k_B·T/q is the thermal voltage. All are positive. Each unsaturated transistor has a collector current exponential in its base-emitter voltage and stores ts times that current as charge. With v the change in base-emitter voltage from the operating point where the collector current is J, this charge is ts·J·exp(v/Us).

The delay is modelled as ln 2 times the sum of the collector and base RC time constants, with load resistance Vs/J. Its current-dependent part, divided by ln 2, is Cs·Vs/J + rs·C_D, where the linear capacitance C_D represents the stored charge. Taking the small-signal value ts·J/Us for C_D gives a faulty estimate: the charge actually moved in complete switching (Vs ≫ Us) corresponds to C_D = ts·J/Vs.
-/

open Real

namespace SmallSignalDiffusionCapacitanceAndA

/-- The derivative of the stored charge ts·J·exp(v/Us) with respect to v at the operating point v = 0, the small-signal diffusion capacitance, is ts·J/Us. -/
theorem small_signal_diffusion_capacitance (ts J Us : ℝ) (hts : 0 < ts) (hJ : 0 < J) (hUs : 0 < Us) :
    deriv (fun v ↦ ts * J * exp (v / Us)) 0 = ts * J / Us := by
  have hder : HasDerivAt (fun v ↦ ts * J * exp (v / Us)) _ 0 :=
    ((hasDerivAt_id' _).div_const Us).exp.const_mul (ts * J)
  rw [hder.deriv]
  simp
  ring

/-- The faulty estimate Cs·Vs/J + rs·ts·J/Us of the current-dependent delay divided by ln 2, which uses the small-signal capacitance across the whole swing, has derivative rs·ts/Us − Cs·Vs/J² with respect to the tail current J. -/
theorem deriv_of_faulty_small_signal_delay_estimate (Cs Vs rs ts J Us : ℝ) (hCs : 0 < Cs) (hVs : 0 < Vs) (hrs : 0 < rs) (hts : 0 < ts)
    (hJ : 0 < J) (hUs : 0 < Us) :
    deriv (fun J ↦ Cs * Vs / J + rs * ts * J / Us) J = rs * ts / Us - Cs * Vs / J ^ 2 := by
  have hder : HasDerivAt (fun J ↦ Cs * Vs / J + rs * ts * J / Us) _ J :=
    ((hasDerivAt_const _ (Cs * Vs)).fun_div (hasDerivAt_id' _) (by positivity)).fun_add (((hasDerivAt_id' _).const_mul (rs * ts)).div_const Us)
  rw [hder.deriv]
  ring

end SmallSignalDiffusionCapacitanceAndA
